import Mathlib

/-!
# Voltage plateaus of an electrode with several phases

A host electrode takes up a metal M from a counter electrode of pure M. The model assumes zero temperature and pressure, phases of fixed composition and reversible passage of charge; interface energy and mutual strain are neglected. Between two neighbouring phases the electrode is a mixture of both.

f0, f1, f2, f3 are the formation energies per host atom of successive phases, in order of rising M content, relative to the pure host and metal M. The widths a, d, g are the differences in M content per host atom between neighbouring phases: a from f1 to f2 in the first theorem; in the others a from f0 to f1, d from f1 to f2, g from f2 to f3. y is the M content per host atom in excess of that of phase f1. q is the positive charge passed per M atom. Voltages are those of the host electrode against the counter electrode.
-/

open Real

namespace VoltagePlateausOfAnElectrodeWith

/-- For a mixture of two neighbouring phases, minus the derivative of the formation energy with respect to the M content y, divided by q, equals the energy drop between the phases divided by the charge q * a. The voltage given by this slope is thus the same at every y. -/
theorem two_phase_voltage_eq_energy_drop_per_charge (f1 f2 y a q : ℝ) (ha : 0 < a) (hq : 0 < q) :
    (-deriv (fun y ↦ ((a - y) * f1 + y * f2) / a) y) / q = (f1 - f2) / (q * a) := by
  have hder : HasDerivAt (fun y ↦ ((a - y) * f1 + y * f2) / a) _ y :=
    ((((hasDerivAt_id' _).const_sub a).mul_const f1).fun_add ((hasDerivAt_id' _).mul_const f2)).div_const a
  rw [hder.deriv]
  ring

/-- The voltage between the first two of three phases minus the voltage between the last two equals the depth of the middle phase below the straight line joining the outer two, times the sum of the inverse widths, divided by q. -/
theorem voltage_step_eq_depth_of_middle_phase (f0 f1 f2 a d q : ℝ) (ha : 0 < a) (hd : 0 < d) (hq : 0 < q) :
    (f0 - f1) / (q * a) - (f1 - f2) / (q * d) = ((d * f0 + a * f2) / (a + d) - f1) * (1 / a + 1 / d) / q := by
  field_simp
  ring

/-- The mean of three successive plateau voltages, weighted by their widths, equals the energy drop from the first phase to the last divided by the total charge per host atom. The energies of the two phases in between cancel. -/
theorem mean_voltage_of_three_plateaus_eq_end_member_voltage (f0 f1 f2 f3 a d g q : ℝ) (ha : 0 < a) (hd : 0 < d) (hg : 0 < g) (hq : 0 < q) :
    (a * (f0 - f1) / (q * a) + d * (f1 - f2) / (q * d) + g * (f2 - f3) / (q * g)) / (a + d + g) = (f0 - f3) / (q * (a + d + g)) := by
  field_simp
  ring

end VoltagePlateausOfAnElectrodeWith
